import Mathlib

/-!
# Finite atom number in the centric intensity distribution: two steps

A centrosymmetric cell holds m equal atoms with real scattering factor f in general positions; the symmetry-independent atoms are distributed uniformly and independently. F is the structure factor and E = F/⟨|F|²⟩^(1/2).

In space group P2₁/n, as for α-Se₈, an atom with fractional coordinates X, Y, Z has the equivalent positions ±(X, Y, Z) and ±(X + 1/2, 1/2 − Y, Z + 1/2). For reflection hkl, each inversion pair contributes twice the cosine of its phase to F/f, the phase at (X, Y, Z) being 2π(hX + kY + lZ). Write θ = 2π(hX + lZ) and φ = 2πkY.

The variable z is a bound on the normalized intensity |E|². To first order in 1/m, the probability that |E|² ≤ z is erf √(z/2) plus the correction √(2/π)/(8m) · g(z), where g(z) = √z (z − 3) exp(−z/2).
-/

open Real

namespace FiniteAtomNumberInTheCentric

/-- For the reflection 212, the cosines of the phases at (X, Y, Z) and (X + 1/2, 1/2 − Y, Z + 1/2) sum to cos(θ + φ) + cos(θ − φ + 5π), with θ = 2π(2X + 2Z) and φ = 2πY. -/
theorem reflection_212_cosine_sum_in_theta_and_phi (X Y Z : ℝ) :
    cos (2 * π * (2 * X + Y + 2 * Z)) + cos (2 * π * (2 * (X + 1 / 2) + (1 / 2 - Y) + 2 * (Z + 1 / 2))) = cos (2 * π * (2 * X + 2 * Z) + 2 * π * Y) + cos (2 * π * (2 * X + 2 * Z) - 2 * π * Y + 5 * π) := by
  ring

/-- For z > 0, the function g(z) = √z (z − 3) exp(−z/2), which carries the z-dependence of the first-order correction to the centric cumulative distribution, has the derivative −(z² − 6z + 3) exp(−z/2)/(2√z) with respect to z. -/
theorem deriv_of_centric_cumulative_correction_shape (z : ℝ) (hz : 0 < z) :
    deriv (fun z ↦ √z * (z - 3) * exp ((-z) / 2)) z = (-(z ^ 2 - 6 * z + 3)) * exp ((-z) / 2) / (2 * √z) := by
  have hder : HasDerivAt (fun z ↦ √z * (z - 3) * exp ((-z) / 2)) _ z :=
    (((hasDerivAt_id' _).sqrt (by positivity)).fun_mul ((hasDerivAt_id' _).sub_const 3)).fun_mul ((hasDerivAt_id' _).fun_neg.div_const 2).exp
  rw [hder.deriv]
  field_simp
  rw [Real.sq_sqrt (by positivity)]
  ring

end FiniteAtomNumberInTheCentric
